import Mathlib

/-!
# Elastic-constant relations for flexoelectric polarisation

In a uniform, isotropic, centrosymmetric dielectric in elastic equilibrium without body force, and at zero macroscopic electric field, strain gradients produce a polarisation P = (μ₁₂ − μ₄₄ λ/G) ∇Θ. Here Θ is the dilatation (the trace of the strain), and μ₁₂ and μ₄₄ are flexoelectric coefficients. By Hooke's law the trace of the stress is (3λ + 2G) Θ. The theorems rewrite the two elastic combinations λ/G and 3λ + 2G with the Poisson ratio.

lam is the first Lamé constant λ, G is the shear modulus (the second Lamé constant), and nu is the Poisson ratio ν = λ/[2(λ + G)]. Both lam and G are taken to be positive.
-/

open Real

namespace ElasticConstantRelationsForFlexoelectricPolarisation

/-- The factor 3λ + 2G between the dilatation and the trace of the stress equals 2(1 + ν)(λ + G). -/
theorem stress_trace_modulus_eq_poisson_form (lam G nu : ℝ) (hlam : 0 < lam) (hG : 0 < G) (enu : nu = lam / (2 * (lam + G))) :
    3 * lam + 2 * G = 2 * (1 + nu) * (lam + G) := by
  subst enu
  field_simp
  ring

/-- The ratio λ/G of the Lamé constants equals 2ν/(1 − 2ν), where 1 − 2ν is assumed to be nonzero. -/
theorem lame_ratio_eq_poisson_form (lam G nu : ℝ) (hlam : 0 < lam) (hG : 0 < G) (hne : 1 - 2 * nu ≠ 0)
    (enu : nu = lam / (2 * (lam + G))) :
    lam / G = 2 * nu / (1 - 2 * nu) := by
  subst enu
  grind

end ElasticConstantRelationsForFlexoelectricPolarisation
